import Mathlib

/-!
# Sensitivity of the P/In ratio of trichloride InP sources to HCl conversion

PCl₃ in hydrogen is completely reduced to HCl and phosphorus vapour, then passes over an indium-bearing source. The symbol x is the net fraction of this HCl converted to InCl; physically 0 < x ≤ 1. Indium leaves as InCl, chlorine as InCl or HCl. The gas content of the source zone is constant, and phosphorus deposits nowhere except on the source.

Conservation of chlorine, indium and phosphorus gives the ratio R of phosphorus to indium atoms in the outgoing vapour: R = 1 + 1/(3x) for solid InP that stays stoichiometric, and R = 1/(3x) for phosphorus-free liquid indium under an InP crust of constant amount. The theorems take these expressions as given and differentiate them with respect to x. Here log is the natural logarithm, so x·d(log R)/dx is the relative sensitivity (x/R)·dR/dx.
-/

open Real

namespace SensitivityOfThePInRatio

/-- For x > 0, the derivative of the solid InP source's P/In ratio 1 + 1/(3x) with respect to the conversion x is −1/(3x²). -/
theorem solid_source_ratio_derivative (x : ℝ) (hx : 0 < x) :
    deriv (fun x ↦ 1 + 1 / (3 * x)) x = (-1) / (3 * x ^ 2) := by
  have hder : HasDerivAt (fun x ↦ 1 + 1 / (3 * x)) _ x :=
    ((hasDerivAt_const _ 1).fun_div ((hasDerivAt_id' _).const_mul 3) (by positivity)).const_add 1
  rw [hder.deriv]
  ring

/-- For x > 0, the P/In ratio R = 1/(3x) of the crusted indium source has the relative sensitivity x·d(log R)/dx = −1. -/
theorem crusted_source_ratio_relative_sensitivity (x : ℝ) (hx : 0 < x) :
    x * deriv (fun x ↦ log (1 / (3 * x))) x = -1 := by
  have hder : HasDerivAt (fun x ↦ log (1 / (3 * x))) _ x :=
    ((hasDerivAt_const _ 1).fun_div ((hasDerivAt_id' _).const_mul 3) (by positivity)).log (by positivity)
  rw [hder.deriv]
  field_simp
  ring

/-- For x > 0, the P/In ratio R = 1 + 1/(3x) of the solid InP source has the relative sensitivity x·d(log R)/dx = −1/(1 + 3x). -/
theorem solid_source_ratio_relative_sensitivity (x : ℝ) (hx : 0 < x) :
    x * deriv (fun x ↦ log (1 + 1 / (3 * x))) x = (-1) / (1 + 3 * x) := by
  have hder : HasDerivAt (fun x ↦ log (1 + 1 / (3 * x))) _ x :=
    (((hasDerivAt_const _ 1).fun_div ((hasDerivAt_id' _).const_mul 3) (by positivity)).const_add 1).log (by positivity)
  rw [hder.deriv]
  field_simp
  ring

end SensitivityOfThePInRatio
